import Mathlib

/-!
# Relaxation of a tensile SiGe layer above silicon and germanium

A SiGe layer under in-plane tension lies above a germanium buffer on silicon. Its relaxation relative to silicon is 0 at silicon's in-plane lattice parameter and 1 at the layer's own strain-free one. Upright lattice planes end or begin only at dislocations.

A and ALs are the strain-free lattice parameters of silicon and the layer, g = (ALs − A)/A is the misfit, u the layer's in-plane strain relative to ALs, and Rs = 1 + u(1 + g)/g. Above a strip of silicon lie m upright layer planes; n is the number of silicon planes minus m, the net number of dislocations. The silicon has in-plane strain k, or none where k is absent.

The lattice parameter is linear in the germanium fraction y, D is its value for germanium minus that for silicon, and q is the relaxation relative to germanium (0 if matched to it, 1 if strain-free).
-/

open Real

namespace RelaxationOfATensileSigeLayer

/-- A layer with in-plane lattice parameter ALs(1 + u) has the relaxation 1 + u(1 + g)/g relative to silicon. -/
theorem relaxation_from_strain_and_misfit (u g A ALs Rs : ℝ) (hu : 0 < u) (hg : 0 < g) (hA : 0 < A) (hne : ALs - A ≠ 0)
    (eALs : ALs = A * (1 + g)) (eRs : Rs = 1 + u * (1 + g) / g) :
    (ALs * (1 + u) - A) / (ALs - A) = Rs := by
  subst eRs eALs
  grind

/-- At a fixed number m of layer planes, the derivative of the layer's strain with respect to the net number of dislocations n is 1/(m(1 + g)). -/
theorem deriv_strain_wrt_net_dislocation_number (g m n : ℝ) (hg : 0 < g) (hm : 0 < m) (hn : 0 < n) :
    deriv (fun n ↦ (1 + n / m) / (1 + g) - 1) n = 1 / (m * (1 + g)) := by
  have hder : HasDerivAt (fun n ↦ (1 + n / m) / (1 + g) - 1) _ n :=
    ((((hasDerivAt_id' _).div_const m).const_add 1).div_const (1 + g)).sub_const 1
  rw [hder.deriv]
  field_simp

/-- For the same width of wafer, the net number of dislocations below the strained layer, divided by that below a strain-free layer, is Rs/(1 + u). -/
theorem dislocation_ratio_at_equal_wafer_width (u g Rs : ℝ) (hu : 0 < u) (hg : 0 < g) (hne : (1 + u) * (1 + g) - (1 + u) ≠ 0)
    (eRs : Rs = 1 + u * (1 + g) / g) :
    ((1 + u) * (1 + g) - 1) / ((1 + u) * (1 + g) - (1 + u)) = Rs / (1 + u) := by
  subst eRs
  grind

/-- If the silicon has the in-plane strain k, the net number of dislocations divided by m g, the number for a strain-free layer with equally many planes on strain-free silicon, is (g Rs − k)/(g(1 + k)). -/
theorem dislocation_ratio_on_strained_silicon (u g k Rs : ℝ) (hu : 0 < u) (hg : 0 < g) (hk : 0 < k) (eRs : Rs = 1 + u * (1 + g) / g) :
    ((1 + u) * (1 + g) / (1 + k) - 1) / g = (g * Rs - k) / (g * (1 + k)) := by
  subst eRs
  field_simp
  ring

/-- A layer with germanium fraction y and relaxation q relative to germanium has the relaxation 1 + (1 − q)(1 − y)/y relative to silicon. -/
theorem relaxation_from_silicon_in_terms_of_relaxation_from_germanium (q y D : ℝ) (hq : 0 < q) (hy : 0 < y) (hD : 0 < D) :
    (y * D + (1 - q) * (1 - y) * D) / (y * D) = 1 + (1 - q) * (1 - y) / y := by
  field_simp

end RelaxationOfATensileSigeLayer
